import Mathlib

/-!
# Configuration part of the derivative coupling at an ionic–covalent crossing

A two-state model of the ionic–covalent crossing in LiF has a covalent configuration of energy 0 and an ionic one of energy Δ − K/R, where R is the internuclear distance, K = e²/(4πε₀) and Δ > 0. Their coupling matrix element V > 0 does not depend on R. The diagonal energies cross at Rₓ = K/Δ. The theorems use the scaled distance s = R/Rₓ, the scaled coupling v = V/Δ, and the abbreviations A = 1 + 4v² and Q = (s − 1)² + 4v²s². The configuration part of the derivative coupling between the two eigenstates is C₁ᵀ(dH/dR)C₂/(E₂ − E₁), with H the 2×2 Hamiltonian matrix, C₁ and C₂ its real normalized eigenvectors and E₁ < E₂ its eigenvalues. Its magnitude is v/Q in units of 1/Rₓ.
-/

open Real

namespace ConfigurationPartOfTheDerivativeCoupling

/-- At the scaled distance s = 1/A, the magnitude v/Q of the configuration part equals v + 1/(4v). -/
theorem configuration_part_at_lorentzian_centre (v A : ℝ) (hv : 0 < v) (hne : (1 / A - 1) ^ 2 + 4 * v ^ 2 * (1 / A) ^ 2 ≠ 0)
    (eA : A = 1 + 4 * v ^ 2) :
    v / ((1 / A - 1) ^ 2 + 4 * v ^ 2 * (1 / A) ^ 2) = v + 1 / (4 * v) := by
  subst eA
  field_simp
  ring

/-- At the scaled distance s = 1/A + 2v/A, the magnitude v/Q of the configuration part equals A/(8v). -/
theorem configuration_part_one_half_width_above_centre (v A : ℝ) (hv : 0 < v)
    (hne : (1 / A + 2 * v / A - 1) ^ 2 + 4 * v ^ 2 * (1 / A + 2 * v / A) ^ 2 ≠ 0)
    (eA : A = 1 + 4 * v ^ 2) :
    v / ((1 / A + 2 * v / A - 1) ^ 2 + 4 * v ^ 2 * (1 / A + 2 * v / A) ^ 2) = A / (8 * v) := by
  subst eA
  field_simp
  ring

end ConfigurationPartOfTheDerivativeCoupling
